import Mathlib

/-!
# Spin-torque switching of a macrospin: identities for the switching time and write energy

A spin-polarised current I reverses a uniaxial macrospin with Gilbert damping and no thermal noise. Its angle θ from the easy axis obeys τ·dθ/dt = sinθ·(s−cosθ), where τ is a time constant, s = I/I_c0, and I_c0 is the threshold current. Switching from θ₀ to π/2 takes the time t_s and costs Joule heat in a constant resistance R. The symbol u means cosθ, or cosθ₀ in the correction D = log(s(1+u)/(s−u))/(s+1).

For constant s > 1, (s−1)t_s = τ(L−D), with L = log cot(θ₀/2). Neglecting D gives the constant-charge law, whose energy is s²/(s−1) in units of R·I_c0²·τL; x = t_s/(τL) is the duration relative to this law's optimum. The full energy at constant current is proportional to the integral of s²/((s−u)(1−u²)) over u from 0 to cosθ₀. The theorems are algebra and calculus steps of this derivation.
-/

open Real

namespace SpinTorqueSwitchingOfAMacrospin

/-- For positive u and s with s ≠ u, the integrand 1/((1+u)(s−u)) of the correction to the constant-charge law splits into the partial fractions (1/(1+u) + 1/(s−u))/(s+1). -/
theorem correction_integrand_partial_fractions (u s : ℝ) (hu : 0 < u) (hs : 0 < s) (hne : (1 + u) * (s - u) ≠ 0) (hne1 : s - u ≠ 0) :
    1 / ((1 + u) * (s - u)) = (1 / (1 + u) + 1 / (s - u)) / (s + 1) := by
  field_simp
  ring

/-- For positive u and s with s ≠ u, the derivative of log(s(1+u)/(s−u))/(s+1) with respect to u is the integrand 1/((1+u)(s−u)). -/
theorem correction_integrand_antiderivative (u s : ℝ) (hu : 0 < u) (hs : 0 < s) (hne : s - u ≠ 0) (hne1 : (1 + u) * (s - u) ≠ 0) :
    deriv (fun u ↦ log (s * (1 + u) / (s - u)) / (s + 1)) u = 1 / ((1 + u) * (s - u)) := by
  have hder : HasDerivAt (fun u ↦ log (s * (1 + u) / (s - u)) / (s + 1)) _ u :=
    (((((hasDerivAt_id' _).const_add 1).const_mul s).fun_div ((hasDerivAt_id' _).const_sub s) hne).log (by positivity)).div_const (s + 1)
  rw [hder.deriv]
  field_simp
  ring

/-- For positive u = cosθ₀ and s with s ≠ u, the derivative of the correction D with respect to the reduced current s is −(D + u/(s(s−u)))/(s+1). -/
theorem correction_derivative_in_current (u s : ℝ) (hu : 0 < u) (hs : 0 < s) (hne : s - u ≠ 0) (hne1 : s * (s - u) ≠ 0) :
    deriv (fun s ↦ log (s * (1 + u) / (s - u)) / (s + 1)) s = (-(log (s * (1 + u) / (s - u)) / (s + 1) + u / (s * (s - u)))) / (s + 1) := by
  have hder : HasDerivAt (fun s ↦ log (s * (1 + u) / (s - u)) / (s + 1)) _ s :=
    ((((hasDerivAt_id' _).mul_const (1 + u)).fun_div ((hasDerivAt_id' _).sub_const u) hne).log (by positivity)).fun_div ((hasDerivAt_id' _).add_const 1) (by positivity)
  rw [hder.deriv]
  field_simp
  ring

/-- For positive s ≠ 1, the reduced energy s²/(s−1) of the constant-charge law equals 4(1 + (s−2)²/(4(s−1))). -/
theorem constant_charge_energy_completed_square (s : ℝ) (hs : 0 < s) (hne : s - 1 ≠ 0) (hne1 : 4 * (s - 1) ≠ 0) :
    s ^ 2 / (s - 1) = 4 * (1 + (s - 2) ^ 2 / (4 * (s - 1))) := by
  field_simp
  ring

/-- Under the constant-charge law, the energy relative to its optimum, s²/(4(s−1)), equals (1+x)²/(4x) at the current s = 1 + 1/x that belongs to the relative duration x > 0. -/
theorem constant_charge_energy_ratio_in_terms_of_duration (x : ℝ) (hx : 0 < x) (hne : 4 * (1 + 1 / x - 1) ≠ 0) :
    (1 + 1 / x) ^ 2 / (4 * (1 + 1 / x - 1)) = (1 + x) ^ 2 / (4 * x) := by
  field_simp
  ring

/-- For positive u and s with s ≠ u, the current-dependent factor s²/(s−u) of the full energy integrand has the derivative s(s−2u)/(s−u)² with respect to s. -/
theorem energy_integrand_factor_derivative_in_current (u s : ℝ) (hu : 0 < u) (hs : 0 < s) (hne : s - u ≠ 0) (hne1 : (s - u) ^ 2 ≠ 0) :
    deriv (fun s ↦ s ^ 2 / (s - u)) s = s * (s - 2 * u) / (s - u) ^ 2 := by
  have hder : HasDerivAt (fun s ↦ s ^ 2 / (s - u)) _ s :=
    ((hasDerivAt_id' _).fun_pow 2).fun_div ((hasDerivAt_id' _).sub_const u) hne
  rw [hder.deriv]
  ring

/-- The reduced Joule power s² equals (s−2u)² + 4u(s−u), where u = cosθ is the reduced current that balances the damping at the angle θ, and s and u are positive. -/
theorem joule_power_split_about_twice_balancing_current (u s : ℝ) (hu : 0 < u) (hs : 0 < s) :
    s ^ 2 = (s - 2 * u) ^ 2 + 4 * u * (s - u) := by
  ring

end SpinTorqueSwitchingOfAMacrospin
